import Mathlib

/-!
# Two mean free paths of a cubic metal: identities behind the bounds on their ratio

Consider a degenerate cubic metal with one relaxation time τ and a Fermi speed v between finite positive limits v_min and v_max. The mean free path is τ times the mean speed, averaged either over the area of the Fermi surface or over the states at the Fermi level. The first divided by the second is R = ⟨v⟩⟨1/v⟩, where ⟨·⟩ is the area average. The two algebraic identities below are steps towards the lower and upper bounds on R.

In the first theorem, the Fermi surface has three parts with areas b1, b2, b3 and constant speeds y1, y2, y3; the total area is S = b1 + b2 + b3. In the second, y1 stands for v_min, y2 for the local speed v, and y3 for v_max. All these quantities are positive.
-/

open Real

namespace TwoMeanFreePathsOfA

/-- For three parts of the Fermi surface with areas bᵢ and speeds yᵢ, the quantity (Σ bᵢyᵢ)(Σ bᵢ/yᵢ) − S², which is S²(R − 1), equals the sum of bᵢbⱼ(yᵢ − yⱼ)²/(yᵢyⱼ) over the three pairs i < j. -/
theorem three_speed_ratio_excess_eq_sum_of_pair_terms (y1 y2 y3 b1 b2 b3 : ℝ) (hy1 : 0 < y1) (hy2 : 0 < y2) (hy3 : 0 < y3) (hb1 : 0 < b1)
    (hb2 : 0 < b2) (hb3 : 0 < b3) :
    (b1 * y1 + b2 * y2 + b3 * y3) * (b1 / y1 + b2 / y2 + b3 / y3) - (b1 + b2 + b3) ^ 2 = b1 * b2 * (y1 - y2) ^ 2 / (y1 * y2) + b1 * b3 * (y1 - y3) ^ 2 / (y1 * y3) + b2 * b3 * (y2 - y3) ^ 2 / (y2 * y3) := by
  field_simp
  ring

/-- For positive speeds, (v − v_min)(v_max − v)/v equals v_min + v_max − v − v_min·v_max/v. -/
theorem speed_range_product_div_speed_expansion (y1 y2 y3 : ℝ) (hy1 : 0 < y1) (hy2 : 0 < y2) (hy3 : 0 < y3) :
    (y2 - y1) * (y3 - y2) / y2 = y1 + y3 - y2 - y1 * y3 / y2 := by
  field_simp
  ring

end TwoMeanFreePathsOfA
